import Mathlib

/-!
# Wear of the most erased flash block: exponents in the Poisson tail bound

A flash array has N blocks, and each erase goes to one block drawn uniformly at random, independently of the others. The total number of erases is taken as Poisson distributed, so that the block counts are independent Poisson variables with mean u. A lower bound on the tail of such a count is used to locate the most worn block. The theorems are two algebraic steps in this bound.

x is the relative excess of a block's count over the mean, so the count is u(1 + x). q is ln N, the natural logarithm of the number of blocks. w is the fraction by which the excess of a chosen wear level over the mean falls short of √(2uq). In units of √u, the excess of that level is (1 − w)√(2q).
-/

open Real

namespace WearOfTheMostErasedFlash

/-- For a count j = u(1 + x), the exponent −u + j + j ln(u/j) from the Stirling bound on the Poisson probability equals −u[(1 + x) ln(1 + x) − x]. -/
theorem poisson_exponent_in_terms_of_relative_excess (x u : ℝ) (hx : 0 < x) (hu : 0 < u) :
    (-u) + u * (1 + x) + u * (1 + x) * log (1 / (1 + x)) = (-u) * ((1 + x) * log (1 + x) - x) := by
  simp
  ring

/-- With a = (1 − w)√(2q) as the excess of the wear level in units of √u, the tail exponent (a + 2)²/2 equals (1 − w)²q + 2(1 − w)√(2q) + 2. -/
theorem tail_exponent_expansion_in_log_block_number (q w : ℝ) (hq : 0 < q) (hw : 0 < w) :
    ((1 - w) * √(2 * q) + 2) ^ 2 / 2 = (1 - w) ^ 2 * q + 2 * (1 - w) * √(2 * q) + 2 := by
  grind

end WearOfTheMostErasedFlash
